import Mathlib

/-!
# Event rate of a temporal-contrast pixel with a refractory time

A pixel observes the log intensity L = ln(I/I₀), where I is the photocurrent and I₀ a fixed reference current. It emits an event each time L has changed by the threshold hh, in either direction, from its last reference value. After each event the pixel is held in reset for the time tau, and the value of L at the release is the next reference. L changes at a steady nonzero rate dL/dt, whose magnitude is gg = |dL/dt|. The pixel follows L without lag, noise, dark current or comparator delay. The interval between successive events is then hh/gg + tau, and the event rate is its inverse. D denotes the event interval as a variable, and hh/(D − tau) is the magnitude of dL/dt inferred from it.
-/

open Real

namespace EventRateOfATemporalContrast

/-- The derivative of the event rate 1/(hh/gg + tau) with respect to gg, the magnitude of the rate of change of L, is hh/(hh + gg·tau)². -/
theorem deriv_event_rate_wrt_abs_log_intensity_rate (gg hh tau : ℝ) (hgg : 0 < gg) (hhh : 0 < hh) (htau : 0 < tau) :
    deriv (fun gg ↦ 1 / (hh / gg + tau)) gg = hh / (hh + gg * tau) ^ 2 := by
  have hder : HasDerivAt (fun gg ↦ 1 / (hh / gg + tau)) _ gg :=
    (hasDerivAt_const _ 1).fun_div (((hasDerivAt_const _ hh).fun_div (hasDerivAt_id' _) (by positivity)).add_const tau) (by positivity)
  rw [hder.deriv]
  field_simp
  ring

/-- Let hh/(D − tau) be the magnitude of the rate of change of L inferred from the event interval D. The derivative of its natural logarithm with respect to D, taken at D = hh/gg + tau, is −gg/hh. -/
theorem deriv_log_inferred_abs_rate_wrt_interval (gg hh tau : ℝ) (hgg : 0 < gg) (hhh : 0 < hh) (htau : 0 < tau)
    (hne : hh / gg + tau - tau ≠ 0) :
    deriv (fun D ↦ log (hh / (D - tau))) (hh / gg + tau) = (-gg) / hh := by
  have hder : HasDerivAt (fun D ↦ log (hh / (D - tau))) _ (hh / gg + tau) :=
    ((hasDerivAt_const _ hh).fun_div ((hasDerivAt_id' _).sub_const tau) (by positivity)).log (by positivity)
  rw [hder.deriv]
  grind

end EventRateOfATemporalContrast
